import Mathlib

/-!
# Oxygen profile in the uncured rim of an imprint resist

A liquid imprint resist is illuminated while oxygen diffuses in from its edge and scavenges the radicals that the light releases. The model is one-dimensional and steady, with the liquid at rest. Each radical released where oxygen is present binds one oxygen molecule, and the film extends beyond the oxygen-containing rim, which stays uncured.

Ds is the diffusivity of oxygen in the liquid resist, cs the oxygen concentration held on the liquid side of the edge, and Rs the rate of radical release per unit volume, equal to the oxygen consumption per unit volume in the rim. The rim width is ws = √(2·Ds·cs/Rs). The variable x is the distance from the edge into the film, and the oxygen concentration in the rim is cs·(1 − x/ws)².
-/

open Real

namespace OxygenProfileInTheUncuredRim

/-- The concentration profile cs·(1 − x/ws)² has zero slope at the inner end of the rim, x = ws. -/
theorem oxygen_gradient_zero_at_rim_end (Ds cs Rs ws : ℝ) (hDs : 0 < Ds) (hcs : 0 < cs) (hRs : 0 < Rs)
    (ews : ws = √(2 * Ds * cs / Rs)) :
    deriv (fun x ↦ cs * (1 - x / √(2 * Ds * cs / Rs)) ^ 2) ws = 0 := by
  subst ews
  have hder : HasDerivAt (fun x ↦ cs * (1 - x / √(2 * Ds * cs / Rs)) ^ 2) _ (√(2 * Ds * cs / Rs)) :=
    ((((hasDerivAt_id' _).div_const (√(2 * Ds * cs / Rs))).const_sub 1).fun_pow 2).const_mul cs
  rw [hder.deriv]
  field_simp
  ring

/-- For the profile cs·(1 − x/ws)², the diffusive flux of oxygen into the film at the edge x = 0 equals Rs·ws, the total oxygen consumption in the rim per unit edge area. -/
theorem edge_flux_eq_rim_consumption (Ds cs Rs ws : ℝ) (hDs : 0 < Ds) (hcs : 0 < cs) (hRs : 0 < Rs)
    (ews : ws = √(2 * Ds * cs / Rs)) :
    (-Ds) * deriv (fun x ↦ cs * (1 - x / √(2 * Ds * cs / Rs)) ^ 2) 0 = Rs * ws := by
  subst ews
  have hder : HasDerivAt (fun x ↦ cs * (1 - x / √(2 * Ds * cs / Rs)) ^ 2) _ 0 :=
    ((((hasDerivAt_id' _).div_const (√(2 * Ds * cs / Rs))).const_sub 1).fun_pow 2).const_mul cs
  rw [hder.deriv]
  grind

end OxygenProfileInTheUncuredRim
